import Mathlib

/-!
# Thermophotonic energy conversion: Carnot factor, LED bias limit and net photon flow

An LED at temperature T_hot exchanges photons of energy E with a colder photovoltaic cell at T_cold across a vacuum gap. The coupling is equal both ways, and each side emits with a Bose occupancy shifted by its bias energy (elementary charge times voltage). The relative temperature difference is t = T_hot/T_cold − 1, and th = 1 − T_cold/T_hot is the Carnot factor. Q is the number of net transferred photons per LED electron times the number of collected electrons per transferred photon, held fixed and below 1. For the LED, u is E minus its bias energy, divided by k·T_hot, and nf = 1/(exp u − 1) is its photon occupancy. The same exponent for the cell, with its own bias and temperature, is u + ep.
-/

open Real

namespace ThermophotonicEnergyConversionCarnotFactorLed

/-- The Carnot factor, written as 1 − 1/(1 + t), equals t/(1 + t) for a positive relative temperature difference t. -/
theorem carnot_factor_from_relative_temperature_difference (t : ℝ) (ht : 0 < t) :
    1 - 1 / (1 + t) = t / (1 + t) := by
  field_simp
  ring

/-- The upper limit of the LED's bias energy for self-sustaining operation, in units of the photon energy, is Q·th/(1 − Q·(1 − th)). It equals s/(1 + s) with s = Q·th/(1 − Q). -/
theorem self_sustaining_bias_limit_eq_s_div_one_add_s (Q th : ℝ) (hQ : 0 < Q) (hth : 0 < th) (hne : 1 - Q * (1 - th) ≠ 0)
    (hne1 : 1 + Q * th / (1 - Q) ≠ 0) (hne2 : 1 - Q ≠ 0) :
    Q * th / (1 - Q * (1 - th)) = Q * th / (1 - Q) / (1 + Q * th / (1 - Q)) := by
  grind

/-- The net transferred fraction of the LED's emission, 1 − (exp u − 1)/(exp(u + ep) − 1), has the derivative 1 + nf with respect to ep at ep = 0. -/
theorem deriv_net_photon_fraction_at_zero_eq_one_add_occupancy (u nf : ℝ) (hu : 0 < u) (hne : exp u - 1 ≠ 0) (hne1 : exp (u + 0) - 1 ≠ 0)
    (enf : nf = 1 / (exp u - 1)) :
    deriv (fun ep ↦ 1 - (exp u - 1) / (exp (u + ep) - 1)) 0 = 1 + nf := by
  subst enf
  have hder : HasDerivAt (fun ep ↦ 1 - (exp u - 1) / (exp (u + ep) - 1)) _ 0 :=
    ((hasDerivAt_const _ (exp u - 1)).fun_div (((hasDerivAt_id' _).const_add u).exp.sub_const 1) (by positivity)).const_sub 1
  rw [hder.deriv]
  field_simp
  ring

end ThermophotonicEnergyConversionCarnotFactorLed
